import Mathlib

/-!
# Critical size for the monolayer-to-bilayer change of Cu islands on ZnO

Square Cu islands on ZnO are one or two full layers high. Surface and interface energies per area and layer thickness are the same for both heights, and strain energy cancels at equal volume. gs is the copper surface energy, Ws the work of adhesion, and ks the step energy per length of each layer's edge. Covering unit area of oxide costs 2·gs − Ws. If this is positive, the bilayer has the lower energy above the critical monolayer side 8(√2 − 1)·ks/(2·gs − Ws). ss is the surface energy of the bare oxide and si the interface energy, so the work of adhesion is also gs + ss − si. ds is the amount by which gs is lowered. es is the fraction by which the bilayer's edge is cheaper than two separate edges, so that it costs 2·ks·(1 − es) per length.
-/

open Real

namespace CriticalSizeForTheMonolayerTo

/-- The derivative of the logarithm of the critical side with respect to the logarithm of the work of adhesion, written as Ws times the derivative with respect to Ws divided by the critical side, equals Ws/(2·gs − Ws). -/
theorem elasticity_of_critical_side_wrt_adhesion (ks gs Ws : ℝ) (hks : 0 < ks) (hgs : 0 < gs) (hWs : 0 < Ws)
    (hne : 8 * (√2 - 1) * ks / (2 * gs - Ws) ≠ 0) (hne1 : 2 * gs - Ws ≠ 0) :
    Ws * deriv (fun Ws ↦ 8 * (√2 - 1) * ks / (2 * gs - Ws)) Ws / (8 * (√2 - 1) * ks / (2 * gs - Ws)) = Ws / (2 * gs - Ws) := by
  have hder : HasDerivAt (fun Ws ↦ 8 * (√2 - 1) * ks / (2 * gs - Ws)) _ Ws :=
    (hasDerivAt_const _ (8 * (√2 - 1) * ks)).fun_div ((hasDerivAt_id' _).const_sub (2 * gs)) hne1
  rw [hder.deriv]
  grind

/-- Lowering the copper surface energy by ds, with the bare-oxide and interface energies fixed, lowers the cost of covering unit area of oxide by ds. -/
theorem covering_cost_after_lowering_surface_energy (gs ss si ds : ℝ) (hgs : 0 < gs) (hss : 0 < ss) (hsi : 0 < si) (hds : 0 < ds) :
    2 * (gs - ds) - (gs - ds + ss - si) = 2 * gs - (gs + ss - si) - ds := by
  ring

/-- The relative change of the critical side when the bilayer's edge is cheaper by the fraction es, written with the common factors cancelled, equals −(2 + √2)·es. -/
theorem relative_change_of_critical_side_for_cheaper_bilayer_edge (es : ℝ) (hes : 0 < es) (hne : √2 - 1 ≠ 0) :
    (√2 * (1 - es) - 1) / (√2 - 1) - 1 = (-(2 + √2)) * es := by
  grind

end CriticalSizeForTheMonolayerTo
